import Mathlib

/-!
# Critical radius and driving force of a circular island on a crystal surface

A circular island of radius r, one step high, lies on a crystal terrace and exchanges growth units with the adatom phase. Its edge is a step with the isotropic free energy bt per length. Each growth unit covers the area s, so the island contains πr²/s units. A unit that passes from the adatom phase into a straight step lowers the free energy by dm > 0. The island's free energy of formation is taken as 2πr·bt − πr²·dm/s, the cost of the edge minus the gain from the attached units. The length s·bt/dm is called the critical radius.
-/

open Real

namespace CriticalRadiusAndDrivingForceOf

/-- The derivative of the island's free energy of formation with respect to its radius is zero at the critical radius s·bt/dm. -/
theorem island_free_energy_stationary_at_critical_radius (bt dm s : ℝ) (hbt : 0 < bt) (hdm : 0 < dm) (hs : 0 < s) :
    deriv (fun r ↦ 2 * π * r * bt - π * r ^ 2 * dm / s) (s * bt / dm) = 0 := by
  have hder : HasDerivAt (fun r ↦ 2 * π * r * bt - π * r ^ 2 * dm / s) _ (s * bt / dm) :=
    (((hasDerivAt_id' _).const_mul (2 * π)).mul_const bt).fun_sub (((((hasDerivAt_id' _).fun_pow 2).const_mul π).mul_const dm).div_const s)
  rw [hder.deriv]
  grind

/-- For a circular island of radius r, the decrease in free energy of formation per attached unit, −s/(2πr) times the derivative with respect to the radius, equals dm times one minus the ratio of the critical radius to r. -/
theorem island_driving_force_per_unit_eq (r bt dm s : ℝ) (hr : 0 < r) (hbt : 0 < bt) (hdm : 0 < dm) (hs : 0 < s) :
    (-s) * deriv (fun r ↦ 2 * π * r * bt - π * r ^ 2 * dm / s) r / (2 * π * r) = dm * (1 - s * bt / dm / r) := by
  have hder : HasDerivAt (fun r ↦ 2 * π * r * bt - π * r ^ 2 * dm / s) _ r :=
    (((hasDerivAt_id' _).const_mul (2 * π)).mul_const bt).fun_sub (((((hasDerivAt_id' _).fun_pow 2).const_mul π).mul_const dm).div_const s)
  rw [hder.deriv]
  field_simp
  ring

end CriticalRadiusAndDrivingForceOf
